import Mathlib

/-!
# Reverse steps in the thiolate–Cu(I) cycle of copper deposition

Independent thiolates on chloride-covered Cu(100) deposit copper in two one-electron steps: capture of Cu²⁺ (concentration c) as a Cu(I) complex, then release to the metal. Per thiolate, a = kc is the capture rate (k the capture constant), b the release rate, and r and d the respective reverse rates. The steady net cycle rate, proportional to the current, is (ab−rd)/(a+b+r+d), or ab/(a+b) for irreversible steps. With each step carrying one charge through the full metal–solution potential difference, detailed balance gives r = ax/g and d = bgx. Here g is the equilibrium ratio of complexed to free thiolate, and x = exp(Fη/RT), with overpotential η negative for deposition. The current divided by the irreversible current is s, and w stands for κ = (a/g+bg)/(a+b).
-/

open Real

namespace ReverseStepsInTheThiolateCu

/-- With the reverse rates ax/g and bgx, the ratio of the current to the irreversible current is s = (1 − x²)/(1 + κx), where κ = (a/g + bg)/(a + b). -/
theorem current_ratio_with_detailed_balance (a b g x s : ℝ) (ha : 0 < a) (hb : 0 < b) (hg : 0 < g) (hx : 0 < x)
    (es : s = (a * b - a * x / g * (b * g * x)) / (a + b + a * x / g + b * g * x) * (a + b) / (a * b)) :
    s = (1 - x ^ 2) / (1 + x * (a / g + b * g) / (a + b)) := by
  subst es
  field_simp
  ring

/-- At fixed a, b and g, the derivative of the current ratio with respect to x at x = 0 is −κ = −(a/g + bg)/(a + b). -/
theorem current_ratio_slope_at_zero_eq_neg_kappa (a b g : ℝ) (ha : 0 < a) (hb : 0 < b) (hg : 0 < g)
    (hne : a + b + a * 0 / g + b * g * 0 ≠ 0) :
    deriv (fun x ↦ (a * b - a * x / g * (b * g * x)) / (a + b + a * x / g + b * g * x) * (a + b) / (a * b)) 0 = (-(a / g + b * g)) / (a + b) := by
  have hder : HasDerivAt (fun x ↦ (a * b - a * x / g * (b * g * x)) / (a + b + a * x / g + b * g * x) * (a + b) / (a * b)) _ 0 :=
    (((((((hasDerivAt_id' _).const_mul a).div_const g).fun_mul ((hasDerivAt_id' _).const_mul (b * g))).const_sub (a * b)).fun_div (((((hasDerivAt_id' _).const_mul a).div_const g).const_add (a + b)).fun_add ((hasDerivAt_id' _).const_mul (b * g))) (by positivity)).mul_const (a + b)).div_const (a * b)
  rw [hder.deriv]
  field_simp
  ring

/-- The full current ratio (1 − x²)/(1 + wx) minus its linear approximation 1 − wx equals (w² − 1)x²/(1 + wx). -/
theorem remainder_of_linear_current_ratio (x w : ℝ) (hx : 0 < x) (hw : 0 < w) :
    (1 - x ^ 2) / (1 + w * x) - (1 - w * x) = (w ^ 2 - 1) * x ^ 2 / (1 + w * x) := by
  field_simp
  ring

/-- The coefficient κ of the first-order current loss satisfies κ − 1 = (g − 1)(bg − a)/(g(a + b)). -/
theorem kappa_sub_one_factorization (a b g : ℝ) (ha : 0 < a) (hb : 0 < b) (hg : 0 < g) :
    (a / g + b * g) / (a + b) - 1 = (g - 1) * (b * g - a) / (g * (a + b)) := by
  field_simp
  ring

/-- At the Cu²⁺ concentration c = (b + r + d + 2rd/b)/k, the steady net cycle rate with both reverse steps equals b/2, half the release rate. -/
theorem net_rate_at_half_saturation_concentration (b r d k : ℝ) (hb : 0 < b) (hr : 0 < r) (hd : 0 < d) (hk : 0 < k) :
    (k * b * ((b + r + d + 2 * r * d / b) / k) - r * d) / (k * ((b + r + d + 2 * r * d / b) / k) + b + r + d) = b / 2 := by
  field_simp
  ring

end ReverseStepsInTheThiolateCu
